import Mathlib

/-!
# Energy differences for electron hopping between two traps in a dielectric

An electron in a dielectric can sit on either of two neighbouring traps in a uniform electric field. Each trap is coupled to its own harmonic lattice coordinate, with the same stiffness whether the trap is empty or filled. The coordinate is scaled so that its relaxed value is 0 for an empty trap and 1 for a filled one. It is called y1 for the first trap, y2 for the second, which lies in the direction of the force on the electron, and y when a single trap is considered. D is the optical minus the thermal ionisation energy of a trap, and D times the squared displacement from the relaxed value is the lattice energy. w is the thermal ionisation energy, and e is the drop in the electron's potential energy from the first trap to the second.
-/

open Real

namespace EnergyDifferencesForElectronHoppingBetween

/-- The energy of the pair with the electron on the second trap, minus that with the electron on the first, is 2 * D * (y1 - y2) - e. -/
theorem pair_energy_difference_linear_in_lattice_coordinates (D e w y1 y2 : ℝ) (hD : 0 < D) (he : 0 < e) (hw : 0 < w) (hy1 : 0 < y1) (hy2 : 0 < y2) :
    D * y1 ^ 2 + D * (y2 - 1) ^ 2 - w - e - (D * (y1 - 1) ^ 2 + D * y2 ^ 2 - w) = 2 * D * (y1 - y2) - e := by
  ring

/-- At a fixed lattice coordinate y, the energy with the electron released to the local band edge exceeds the energy of the filled trap by w + D * (2 * y - 1). -/
theorem electron_level_depth_at_fixed_lattice_coordinate (D w y : ℝ) (hD : 0 < D) (hw : 0 < w) (hy : 0 < y) :
    D * y ^ 2 - (D * (y - 1) ^ 2 - w) = w + D * (2 * y - 1) := by
  ring

end EnergyDifferencesForElectronHoppingBetween
